import Mathlib

/-!
# Energy transfer and recoil angle of electrons struck by a fast electron

A fast primary electron passes a free electron that is initially at rest. Here m is the electron mass, v the speed of the primary, b its impact parameter, and g = q²/(4πε₀) with the elementary charge q. E1 stands for mv²/2, W is the kinetic energy of the struck electron, T that of the primary before the collision, and M = mc² the electron rest energy.

In the impulse approximation the struck electron receives the transverse momentum 2g/(bv), and the cross-section for energy transfers greater than W is πg²/(E1·W). For the recoil angle θ between the struck electron's direction and the primary's track, relativistic conservation of energy and momentum gives cos²θ = W(T + 2M)/(T(W + 2M)).
-/

open Real

namespace EnergyTransferAndRecoilAngleOf

/-- A struck electron with transverse momentum 2g/(bv) has the kinetic energy g²/(E·b²), where E = mv²/2. -/
theorem kinetic_energy_from_transverse_momentum (g v b m : ℝ) (hg : 0 < g) (hv : 0 < v) (hb : 0 < b) (hm : 0 < m) :
    (2 * g / (b * v)) ^ 2 / (2 * m) = g ^ 2 / (m * v ^ 2 / 2 * b ^ 2) := by
  ring

/-- Minus the derivative with respect to W of the cross-section πg²/(E1·W) for transfers greater than W is the differential cross-section πg²/(E1·W²). -/
theorem differential_cross_section_of_energy_transfer (W E1 g : ℝ) (hW : 0 < W) (hE1 : 0 < E1) (hg : 0 < g) :
    -deriv (fun W ↦ π * g ^ 2 / (E1 * W)) W = π * g ^ 2 / (E1 * W ^ 2) := by
  have hder : HasDerivAt (fun W ↦ π * g ^ 2 / (E1 * W)) _ W :=
    (hasDerivAt_const _ (π * g ^ 2)).fun_div ((hasDerivAt_id' _).const_mul E1) (by positivity)
  rw [hder.deriv]
  field_simp
  ring

/-- With the given expression for cos²θ, 1 − cos²θ equals 2M(T − W)/(T(W + 2M)), which is sin²θ for the recoil angle. -/
theorem sin_sq_recoil_angle_from_cos_sq (W T M : ℝ) (hW : 0 < W) (hT : 0 < T) (hM : 0 < M) :
    1 - W * (T + 2 * M) / (T * (W + 2 * M)) = 2 * M * (T - W) / (T * (W + 2 * M)) := by
  field_simp
  ring

/-- For W ≠ T, −W/2 times the derivative of ln(sin²θ) with respect to W, at fixed T and M, is half the sum of W/(T − W) and W/(W + 2M). -/
theorem neg_log_derivative_of_sin_recoil_angle (W T M : ℝ) (hW : 0 < W) (hT : 0 < T) (hM : 0 < M) (hne : T - W ≠ 0) :
    (-(W / 2)) * deriv (fun W ↦ log (2 * M * (T - W) / (T * (W + 2 * M)))) W = (W / (T - W) + W / (W + 2 * M)) / 2 := by
  have hder : HasDerivAt (fun W ↦ log (2 * M * (T - W) / (T * (W + 2 * M)))) _ W :=
    ((((hasDerivAt_id' _).const_sub T).const_mul (2 * M)).fun_div (((hasDerivAt_id' _).add_const (2 * M)).const_mul T) (by positivity)).log (by positivity)
  rw [hder.deriv]
  field_simp
  ring

end EnergyTransferAndRecoilAngleOf
